import Mathlib

/-!
# Tail corrections for a truncated 12–6 model of liquid nitrogen

Liquid N₂ is modelled as rigid two-site molecules with site–site potential φ(r) = 4·e0·[(s0/r)¹² − (s0/r)⁶], cut off at distance a. Molecules are isotropically oriented, and uncorrelated for site distances r ≥ a. In the uniform fluid of site density n0, Utail is the tail energy per site, Ptail the tail pressure, and Pimp the impulsive pressure from the unshifted potential's jump at a, to first order in φ(a)/kT.

For a planar interface with monotonic profile, zero bond length and only the r⁻⁶ term, the tail surface tension divided by its sharp-interface value is the average of a function W(u). Here u is the difference, in units of a, of two heights drawn independently from the normalized density gradient. Win is W's polynomial branch (|u| ≤ 1), Wout its outer branch (|u| > 1). The closed forms are hypotheses.
-/

open Real

namespace TailCorrectionsForATruncatedModel

/-- With the closed forms for the 12–6 potential, the tail pressure minus the impulsive pressure equals the site density times the tail energy per site. -/
theorem tail_minus_impulsive_pressure_eq_density_mul_tail_energy (a e0 s0 n0 Pimp Ptail Utail : ℝ) (ha : 0 < a) (he0 : 0 < e0) (hs0 : 0 < s0)
    (hn0 : 0 < n0)
    (ePimp : Pimp = 2 * π / 3 * n0 ^ 2 * a ^ 3 * (4 * e0 * ((s0 / a) ^ 12 - (s0 / a) ^ 6)))
    (ePtail : Ptail = 32 * π / 9 * n0 ^ 2 * e0 * s0 ^ 3 * ((s0 / a) ^ 9 - 3 / 2 * (s0 / a) ^ 3))
    (eUtail : Utail = 8 * π / 3 * n0 * e0 * s0 ^ 3 * ((s0 / a) ^ 9 / 3 - (s0 / a) ^ 3)) :
    Ptail - Pimp = n0 * Utail := by
  subst eUtail ePtail ePimp
  field_simp
  ring

/-- For u > 0, the polynomial branch 1 − u² + u⁴/3 of the surface-tension kernel W minus its outer branch 1/(3u²) equals (u² − 1)³/(3u²). -/
theorem surface_tension_kernel_inner_minus_outer_branch (u Win Wout : ℝ) (hu : 0 < u) (eWin : Win = 1 - u ^ 2 + u ^ 4 / 3)
    (eWout : Wout = 1 / (3 * u ^ 2)) :
    Win - Wout = (u ^ 2 - 1) ^ 3 / (3 * u ^ 2) := by
  subst eWout eWin
  field_simp
  ring

end TailCorrectionsForATruncatedModel
